import Mathlib

/-!
# Oxygen-vacancy ratio between the silicon interface and the surface of an SiO₂ film

An SiO₂ film at uniform temperature lies between pure silicon and an ideal gas of oxygen partial pressure p. Its neutral oxygen vacancies occupy equivalent sites and do not interact. Each face is in equilibrium with the phase it touches. At the pressure p*, silicon, oxide and gas coexist.

In the theorems, xx is the fraction of oxygen sites vacant at the silicon interface, and rr is (p/p*)^(1/2). With xₛ the vacant fraction at the gas surface, local equilibrium gives xₛ/(1 − xₛ) = y, where y = xx/((1 − xx)·rr). This relation is taken as a premise, so xₛ appears as y/(1 + y). Both faces have the same site density, so xx/xₛ is the ratio of the vacancy concentration at the interface to that at the surface. For dilute vacancies this ratio is approximated by rr.
-/

open Real

namespace OxygenVacancyRatioBetweenTheSilicon

/-- For positive xx and rr and nonzero denominators, the interface vacant fraction xx divided by the surface vacant fraction y/(1 + y), with y = xx/((1 − xx)·rr), equals xx + (1 − xx)·rr. -/
theorem interface_to_surface_vacancy_ratio (xx rr : ℝ) (hxx : 0 < xx) (hrr : 0 < rr)
    (hne : xx / ((1 - xx) * rr) / (1 + xx / ((1 - xx) * rr)) ≠ 0)
    (hne1 : 1 + xx / ((1 - xx) * rr) ≠ 0) (hne2 : (1 - xx) * rr ≠ 0) :
    xx / (xx / ((1 - xx) * rr) / (1 + xx / ((1 - xx) * rr))) = xx + (1 - xx) * rr := by
  grind

/-- For positive xx and rr, the relative shortfall of the vacancy ratio xx + (1 − xx)·rr from its dilute value rr equals xx·(1 − 1/rr). -/
theorem relative_deviation_from_square_root_law (xx rr : ℝ) (hxx : 0 < xx) (hrr : 0 < rr) :
    1 - (xx + (1 - xx) * rr) / rr = xx * (1 - 1 / rr) := by
  field_simp
  ring

end OxygenVacancyRatioBetweenTheSilicon
